import Mathlib

/-!
# Heat uptake and saturation ratio along a polytropic compression

An ideal gas carrying vapours at constant mole fractions is compressed along a polytrope with exponent mm. One mole of pure solid sublimes to nn moles of gas, with constant enthalpy Hs and standard entropy ss. Rg is the gas constant, cs the isobaric molar heat capacity, pa and Ta the inlet pressure and temperature. With x = ln(p/pa) and k = (mm−1)/mm, the path is p = pa·exp(x), T = Ta·exp(k·x); Lx is x at the outlet. The saturation ratio is S = (Q/K)^(1/nn), with reaction quotient Q = (yy·exp(x))^nn and equilibrium constant K given by ln K = ss/Rg − Hs/(Rg·T). Here yy is the stoichiometrically weighted geometric mean of the vapours' inlet partial pressures, divided by the standard pressure. Further, b = Hs/(nn·Rg·Ta), and s is ln S at the inlet. All theorem variables are assumed positive.
-/

open Real

namespace HeatUptakeAndSaturationRatioAlong

/-- Along the polytrope, cs·dT/dx − v·dp/dx with molar volume v = Rg·T/p equals (k·cs − Rg)·T. This is the heat taken up reversibly per mole of gas and per unit of x. -/
theorem heat_uptake_along_polytrope (x k Rg Ta pa cs : ℝ) (hx : 0 < x) (hk : 0 < k) (hRg : 0 < Rg) (hTa : 0 < Ta)
    (hpa : 0 < pa) (hcs : 0 < cs) :
    cs * deriv (fun x ↦ Ta * exp (k * x)) x - Rg * Ta * exp (k * x) / (pa * exp x) * deriv (fun x ↦ pa * exp x) x = (k * cs - Rg) * Ta * exp (k * x) := by
  have hder1 : HasDerivAt (fun x ↦ Ta * exp (k * x)) _ x :=
    ((hasDerivAt_id' _).const_mul k).exp.const_mul Ta
  have hder2 : HasDerivAt (fun x ↦ pa * exp x) _ x :=
    (hasDerivAt_id' _).exp.const_mul pa
  rw [hder1.deriv, hder2.deriv]
  field_simp

/-- Along the polytrope, the derivative of ln S = (ln Q − ln K)/nn with respect to the logarithmic pressure x is 1 − Hs/(nn·Rg·T)·(mm − 1)/mm, where T is the local temperature. -/
theorem log_saturation_slope_from_sublimation_enthalpy (x mm nn Hs Rg Ta ss yy : ℝ) (hx : 0 < x) (hmm : 0 < mm) (hnn : 0 < nn) (hHs : 0 < Hs)
    (hRg : 0 < Rg) (hTa : 0 < Ta) (hss : 0 < ss) (hyy : 0 < yy) :
    deriv (fun x ↦ (nn * log (yy * exp x) - (ss / Rg - Hs / (Rg * Ta * exp ((mm - 1) / mm * x)))) / nn) x = 1 - Hs / (nn * Rg * Ta * exp ((mm - 1) / mm * x)) * (mm - 1) / mm := by
  have hder : HasDerivAt (fun x ↦ (nn * log (yy * exp x) - (ss / Rg - Hs / (Rg * Ta * exp ((mm - 1) / mm * x)))) / nn) _ x :=
    (((((hasDerivAt_id' _).exp.const_mul yy).log (by positivity)).const_mul nn).fun_sub (((hasDerivAt_const _ Hs).fun_div (((hasDerivAt_id' _).const_mul ((mm - 1) / mm)).exp.const_mul (Rg * Ta)) (by positivity)).const_sub (ss / Rg))).div_const nn
  rw [hder.deriv]
  field_simp
  ring

/-- Written as ln S = s + x − b·(1 − exp(−k·x)), here with s > 0, the logarithm of the saturation ratio has the derivative 1 − k·b·exp(−k·x) with respect to x. -/
theorem log_saturation_slope_in_reduced_variables (x b k s : ℝ) (hx : 0 < x) (hb : 0 < b) (hk : 0 < k) (hs : 0 < s) :
    deriv (fun x ↦ s + x - b * (1 - exp ((-k) * x))) x = 1 - k * b * exp ((-k) * x) := by
  have hder : HasDerivAt (fun x ↦ s + x - b * (1 - exp ((-k) * x))) _ x :=
    ((hasDerivAt_id' _).const_add s).fun_sub ((((hasDerivAt_id' _).const_mul (-k)).exp.const_sub 1).const_mul b)
  rw [hder.deriv]
  ring

/-- The logarithm of the outlet saturation ratio divided by the inlet one, Lx − b·(1 − exp(−k·Lx)), has the derivative −b·Lx·exp(−k·Lx) with respect to k at fixed b and Lx. -/
theorem log_outlet_to_inlet_saturation_derivative_in_k (b k Lx : ℝ) (hb : 0 < b) (hk : 0 < k) (hLx : 0 < Lx) :
    deriv (fun k ↦ Lx - b * (1 - exp ((-k) * Lx))) k = (-b) * Lx * exp ((-k) * Lx) := by
  have hder : HasDerivAt (fun k ↦ Lx - b * (1 - exp ((-k) * Lx))) _ k :=
    ((((hasDerivAt_id' _).fun_neg.mul_const Lx).exp.const_sub 1).const_mul b).const_sub Lx
  rw [hder.deriv]
  ring

end HeatUptakeAndSaturationRatioAlong
